import Mathlib

/-!
# Energy of a Coupled Bitline Pair

Two bitlines of a memory array each have the capacitance Ca to ground and the capacitance Cc between them. Switches can join the lines to each other and to a supply at a fixed precharge voltage. The line voltages v1 and v2 are measured from this precharge level. The energy considered is that of the capacitors and the supply together, up to a constant: Ca·(v1² + v2²)/2 + Cc·(v1 − v2)²/2. For a transfer of charge between the lines, x is the voltage difference v1 − v2 before the transfer, q is the charge moved from line 1 to line 2, and Ks stands for Ca + 2·Cc. The capacitances and q are positive.
-/

open Real

namespace EnergyOfACoupledBitlinePair

/-- The energy of the line pair is the sum of a term in the square of the mean voltage (v1 + v2)/2 and a term in the square of the voltage difference v1 − v2, with no product of the two. -/
theorem energy_eq_common_add_differential (v1 v2 Ca Cc : ℝ) (hCa : 0 < Ca) (hCc : 0 < Cc) :
    Ca * (v1 ^ 2 + v2 ^ 2) / 2 + Cc * (v1 - v2) ^ 2 / 2 = Ca * ((v1 + v2) / 2) ^ 2 + (Ca + 2 * Cc) * (v1 - v2) ^ 2 / 4 := by
  ring

/-- When the voltage difference goes from x to x − 2q/Ks, as it does when the charge q moves from line 1 to line 2, the differential energy Ks·x²/4 changes by −q·x + q²/Ks. -/
theorem energy_change_of_charge_transfer (x Ks q : ℝ) (hKs : 0 < Ks) (hq : 0 < q) :
    Ks * ((x - 2 * q / Ks) ^ 2 - x ^ 2) / 4 = (-q) * x + q ^ 2 / Ks := by
  field_simp
  ring

end EnergyOfACoupledBitlinePair
